import Mathlib

/-!
# Phonon-limited saturation velocity of graphene in the half-disc model

Electrons of sheet density n occupy graphene's fourfold degenerate conical band (band velocity v_F) at zero temperature. They fill a forward and a backward half-disc of radii k₊ and k₋ in wave-vector space. Fast emission of optical phonons of angular frequency ω holds k₊−k₋ at q = ω/v_F.

In the theorems, y is the reduced density n/n*, with n* = ω²/(2πv_F²), and z is the reduced phonon frequency ω/(v_F√(2πn)), so y = 1/z².

For y ≥ 1 (z ≤ 1) the model gives the following expressions, taken here as given. The radii are k±/q = (√(2y−1)±1)/2. The saturation velocity is v_sat/v₀ = √(2y−1)/y, with v₀ = 2v_F/π. The current per width, in units of e·n*·v₀ (e the elementary charge), is √(2y−1). The exponent s = −d(ln v_sat)/d(ln n) equals (y−1)/(2y−1).
-/

open Real

namespace PhononLimitedSaturationVelocityOfGraphene

/-- The squares of the forward and backward radii, (√(2y−1)+1)/2 and (√(2y−1)−1)/2 in units of q, differ by √(2y−1). -/
theorem difference_of_squared_half_disc_radii (y : ℝ) (hy : 0 < y) :
    ((√(2 * y - 1) + 1) / 2) ^ 2 - ((√(2 * y - 1) - 1) / 2) ^ 2 = √(2 * y - 1) := by
  ring

/-- The derivative of the reduced current √(2y−1) with respect to the reduced density y equals 1−s times the reduced saturation velocity √(2y−1)/y, where s = (y−1)/(2y−1). -/
theorem current_density_derivative_eq_one_sub_exponent_mul_velocity (y : ℝ) (hy : 0 < y) (hne : 2 * y - 1 ≠ 0) :
    deriv (fun y ↦ √(2 * y - 1)) y = (1 - (y - 1) / (2 * y - 1)) * √(2 * y - 1) / y := by
  have hder : HasDerivAt (fun y ↦ √(2 * y - 1)) _ y :=
    (((hasDerivAt_id' _).const_mul 2).sub_const 1).sqrt hne
  rw [hder.deriv]
  grind

/-- Substituting y = 1/z² into the squared reduced saturation velocity (2y−1)/y² gives z²(2−z²), where z is the reduced phonon frequency. -/
theorem squared_saturation_velocity_in_reduced_phonon_frequency (z : ℝ) (hz : 0 < z) :
    (2 * (1 / z ^ 2) - 1) / (1 / z ^ 2) ^ 2 = z ^ 2 * (2 - z ^ 2) := by
  field_simp

end PhononLimitedSaturationVelocityOfGraphene
